import Mathlib

/-!
# Nanosheet count that keeps the gated perimeter after a cell height cut

Two transistors stand side by side along the height of a logic cell. Each is a stack of n identical rectangular sheets, gated on all four sides. A cut d in cell height is taken equally from the two devices, so every sheet becomes narrower by a = d/2. The drive current is taken as proportional to the total gated perimeter, with the same factor before and after the cut. The sheet number below is the number of narrowed sheets, not rounded to an integer, that keeps this perimeter.

The original sheet width is b, the width left after the cut is u = b − a, and the sheet thickness is t. The sum p = b + t is half the original perimeter of one sheet, and x = d/(2p) is the dimensionless cut.
-/

open Real

namespace NanosheetCountThatKeepsTheGated

/-- The sheet number equals the starting number n plus the added sheets, n·a/(u + t). -/
theorem sheet_number_eq_start_plus_added_sheets (n a u t : ℝ) (hn : 0 < n) (ha : 0 < a) (hu : 0 < u) (ht : 0 < t) :
    n * (u + a + t) / (u + t) = n * (1 + a / (u + t)) := by
  field_simp
  ring

/-- The ratio of the sheet number to the starting number, 1/(1 − x), equals the linear estimate 1 + x plus the remainder x²/(1 − x). -/
theorem sheet_ratio_eq_linear_estimate_plus_remainder (x : ℝ) (hx : 0 < x) (hne : 1 - x ≠ 0) :
    1 / (1 - x) = 1 + x + x ^ 2 / (1 - x) := by
  field_simp
  ring

/-- At fixed original width and thickness, the derivative of the sheet number with respect to the remaining width u is −n(1 + b/t)/t at u = 0. -/
theorem deriv_sheet_number_remaining_width_at_zero_fixed_original_width (n t b : ℝ) (hn : 0 < n) (ht : 0 < t) (hb : 0 < b) (hne : t + 0 ≠ 0) :
    deriv (fun u ↦ n * (b + t) / (t + u)) 0 = (-n) * (1 + b / t) / t := by
  have hder : HasDerivAt (fun u ↦ n * (b + t) / (t + u)) _ 0 :=
    (hasDerivAt_const _ (n * (b + t))).fun_div ((hasDerivAt_id' _).const_add t) (by positivity)
  rw [hder.deriv]
  field_simp
  ring

/-- At fixed remaining width and fixed width loss per sheet, the derivative of the sheet number with respect to the thickness t is −n·a/u² at t = 0. -/
theorem deriv_sheet_number_thickness_at_zero (n a u : ℝ) (hn : 0 < n) (ha : 0 < a) (hu : 0 < u) (hne : u + 0 ≠ 0) :
    deriv (fun t ↦ n * (u + a + t) / (u + t)) 0 = (-n) * a / u ^ 2 := by
  have hder : HasDerivAt (fun t ↦ n * (u + a + t) / (u + t)) _ 0 :=
    (((hasDerivAt_id' _).const_add (u + a)).const_mul n).fun_div ((hasDerivAt_id' _).const_add u) (by positivity)
  rw [hder.deriv]
  ring

/-- At fixed width loss per sheet and fixed thickness, the derivative of the sheet number with respect to the remaining width u is −n·a/t² at u = 0. -/
theorem deriv_sheet_number_remaining_width_at_zero_fixed_cut (n a t : ℝ) (hn : 0 < n) (ha : 0 < a) (ht : 0 < t) (hne : 0 + t ≠ 0) :
    deriv (fun u ↦ n * (u + a + t) / (u + t)) 0 = (-n) * a / t ^ 2 := by
  have hder : HasDerivAt (fun u ↦ n * (u + a + t) / (u + t)) _ 0 :=
    ((((hasDerivAt_id' _).add_const a).add_const t).const_mul n).fun_div ((hasDerivAt_id' _).add_const t) (by positivity)
  rw [hder.deriv]
  ring

/-- At fixed original sheet dimensions, the derivative of the sheet number with respect to the cell height cut d is n·p/(2(p − d/2)²). -/
theorem deriv_sheet_number_cell_height_cut (n d p : ℝ) (hn : 0 < n) (hd : 0 < d) (hp : 0 < p) (hne : p - d / 2 ≠ 0)
    (hne1 : 2 * (p - d / 2) ^ 2 ≠ 0) :
    deriv (fun d ↦ n * p / (p - d / 2)) d = n * p / (2 * (p - d / 2) ^ 2) := by
  have hder : HasDerivAt (fun d ↦ n * p / (p - d / 2)) _ d :=
    (hasDerivAt_const _ (n * p)).fun_div (((hasDerivAt_id' _).div_const 2).const_sub p) hne
  rw [hder.deriv]
  field_simp
  ring

end NanosheetCountThatKeepsTheGated
